import Mathlib

/-!
# Sensitivity of the silanol acidity constant inferred for a water-filled silica slit

Pure water fills a slit of width gap between two silica walls, each carrying G moles of silanol per area. The protons released by the silanols are the only counterions, the solution is ideal, and the potential is flat across the slit. The symbol s is the amount of protons in the water per area of slit, that is, their concentration times gap. By neutrality, the dissociated fraction of the silanols is af = s/(2G). Mass action at the walls then gives their acidity constant, Kf = s²/(gap·(2G − s)). The theorems take these two formulas as hypotheses, with G, s and gap positive and the denominators nonzero. The sensitivity of a quantity Q to a variable x is (x/Q)·∂Q/∂x, the factor by which a small relative error in x carries into Q. Each derivative holds the other two of s, G and gap fixed.
-/

open Real

namespace SensitivityOfTheSilanolAcidityConstant

/-- At fixed silanol density and gap, the sensitivity of the inferred acidity constant Kf to the areal amount of protons s is (2 − af)/(1 − af). -/
theorem acidity_constant_sensitivity_to_proton_amount (G s gap Kf af : ℝ) (hG : 0 < G) (hs : 0 < s) (hgap : 0 < gap)
    (hne : gap * (2 * G - s) ≠ 0) (hne1 : Kf ≠ 0) (hne2 : 1 - af ≠ 0)
    (eKf : Kf = s ^ 2 / (gap * (2 * G - s))) (eaf : af = s / (2 * G)) :
    s * deriv (fun s ↦ s ^ 2 / (gap * (2 * G - s))) s / Kf = (2 - af) / (1 - af) := by
  subst eaf eKf
  have hder : HasDerivAt (fun s ↦ s ^ 2 / (gap * (2 * G - s))) _ s :=
    ((hasDerivAt_id' _).fun_pow 2).fun_div (((hasDerivAt_id' _).const_sub (2 * G)).const_mul gap) hne
  rw [hder.deriv]
  field_simp
  ring

/-- At fixed areal amount of protons and gap, the sensitivity of the inferred acidity constant Kf to the silanol density G is −1/(1 − af). -/
theorem acidity_constant_sensitivity_to_silanol_density (G s gap Kf af : ℝ) (hG : 0 < G) (hs : 0 < s) (hgap : 0 < gap)
    (hne : gap * (2 * G - s) ≠ 0) (hne1 : Kf ≠ 0) (hne2 : 1 - af ≠ 0)
    (eKf : Kf = s ^ 2 / (gap * (2 * G - s))) (eaf : af = s / (2 * G)) :
    G * deriv (fun G ↦ s ^ 2 / (gap * (2 * G - s))) G / Kf = (-1) / (1 - af) := by
  subst eaf eKf
  have hder : HasDerivAt (fun G ↦ s ^ 2 / (gap * (2 * G - s))) _ G :=
    (hasDerivAt_const _ (s ^ 2)).fun_div ((((hasDerivAt_id' _).const_mul 2).sub_const s).const_mul gap) hne
  rw [hder.deriv]
  field_simp
  ring

/-- At fixed areal amount of protons and silanol density, the sensitivity of the inferred acidity constant Kf to the gap is −1. -/
theorem acidity_constant_sensitivity_to_gap (G s gap Kf : ℝ) (hG : 0 < G) (hs : 0 < s) (hgap : 0 < gap) (hne : gap * (2 * G - s) ≠ 0)
    (hne1 : Kf ≠ 0) (eKf : Kf = s ^ 2 / (gap * (2 * G - s))) :
    gap * deriv (fun gap ↦ s ^ 2 / (gap * (2 * G - s))) gap / Kf = -1 := by
  subst eKf
  have hder : HasDerivAt (fun gap ↦ s ^ 2 / (gap * (2 * G - s))) _ gap :=
    (hasDerivAt_const _ (s ^ 2)).fun_div ((hasDerivAt_id' _).mul_const (2 * G - s)) hne
  rw [hder.deriv]
  grind

/-- At fixed areal amount of protons and gap, the sensitivity of the product G·Kf to the silanol density G is −af/(1 − af), where the inferred Kf varies with G. -/
theorem density_times_acidity_constant_sensitivity_to_silanol_density (G s gap Kf af : ℝ) (hG : 0 < G) (hs : 0 < s) (hgap : 0 < gap)
    (hne : gap * (2 * G - s) ≠ 0) (hne1 : G * Kf ≠ 0) (hne2 : 1 - af ≠ 0)
    (eKf : Kf = s ^ 2 / (gap * (2 * G - s))) (eaf : af = s / (2 * G)) :
    G * deriv (fun G ↦ G * (s ^ 2 / (gap * (2 * G - s)))) G / (G * Kf) = (-af) / (1 - af) := by
  subst eaf eKf
  have hder : HasDerivAt (fun G ↦ G * (s ^ 2 / (gap * (2 * G - s)))) _ G :=
    (hasDerivAt_id' _).fun_mul ((hasDerivAt_const _ (s ^ 2)).fun_div ((((hasDerivAt_id' _).const_mul 2).sub_const s).const_mul gap) hne)
  rw [hder.deriv]
  field_simp
  ring

end SensitivityOfTheSilanolAcidityConstant
